import Mathlib

/-!
# Difference between the parallel and series permittivities of a porous film

A film between two flat, parallel plates consists of air and a solid, both linear and isotropic, with the applied field normal to the plates. The volume fraction of air is p, and the solid fills the remaining fraction 1 − p. The relative permittivity is 1 in air and km > 0 in the solid.

Two arrangements of the same materials are compared. kpar = p + (1 − p)·km is the effective relative permittivity when air and solid lie side by side, each reaching from plate to plate (capacitors in parallel). kser = 1/(p + (1 − p)/km) is the effective relative permittivity when they form layers parallel to the plates (capacitors in series). The symbol gap stands for the expression p(1 − p)(km − 1)²/(1 + p(km − 1)).
-/

open Real

namespace DifferenceBetweenTheParallelAndSeries

/-- The effective relative permittivity of the parallel arrangement minus that of the series arrangement equals p(1 − p)(km − 1)²/(1 + p(km − 1)). -/
theorem parallel_sub_series_permittivity_eq_gap (p km gap kpar kser : ℝ) (hp : 0 < p) (hkm : 0 < km) (hne : 1 + p * (km - 1) ≠ 0)
    (hne1 : p + (1 - p) / km ≠ 0)
    (egap : gap = p * (1 - p) * (km - 1) ^ 2 / (1 + p * (km - 1)))
    (ekpar : kpar = p + (1 - p) * km) (ekser : kser = 1 / (p + (1 - p) / km)) :
    kpar - kser = gap := by
  subst ekser ekpar egap
  grind

/-- At the air fraction 1/(√km + 1), the expression for the difference between the parallel and series permittivities takes the value (√km − 1)². -/
theorem permittivity_gap_at_air_fraction_one_div_sqrt_add_one (km : ℝ) (hkm : 0 < km) (hne : 1 + 1 / (√km + 1) * (km - 1) ≠ 0) :
    1 / (√km + 1) * (1 - 1 / (√km + 1)) * (km - 1) ^ 2 / (1 + 1 / (√km + 1) * (km - 1)) = (√km - 1) ^ 2 := by
  grind

end DifferenceBetweenTheParallelAndSeries
